import Mathlib

/-!
# Capture by a spherical sink: diffusion and interface reaction in series

A dilute solute with diffusivity Ds diffuses in steady state to a spherical sink of radius a in an infinite matrix; r is the distance from the centre. Net uptake per unit area and time is the reaction velocity k times the interface concentration's excess over equilibrium. With x = k·a/Ds, the excess relative to its far value is f(r) = 1 − (x/(1+x))·a/r. The rate coefficient, capture current per unit far excess, is K = 4π·Ds·a/(1 + Ds/(k·a)). Both expressions are taken as given. The diffusion and reaction coefficients are K_D = 4π·Ds·a and K_R = 4π·a²·k, and the crossover radius is Ds/k.

In the two strain theorems, the misfitting sphere displaces the isotropic elastic matrix radially by u = a·r + b/r². There a is the coefficient of r, not the radius, and b that of 1/r². All variables are positive.
-/

open Real

namespace CaptureByASphericalSinkDiffusion

/-- For the radial displacement u = a·r + b/r², the dilatation (1/r²)·d(r²u)/dr equals 3a, independent of r and b. -/
theorem dilatation_of_radial_displacement_is_uniform (r a b : ℝ) (hr : 0 < r) (ha : 0 < a) (hb : 0 < b) :
    deriv (fun r ↦ r ^ 2 * (a * r + b / r ^ 2)) r / r ^ 2 = 3 * a := by
  have hder : HasDerivAt (fun r ↦ r ^ 2 * (a * r + b / r ^ 2)) _ r :=
    ((hasDerivAt_id' _).fun_pow 2).fun_mul (((hasDerivAt_id' _).const_mul a).fun_add ((hasDerivAt_const _ b).fun_div ((hasDerivAt_id' _).fun_pow 2) (by positivity)))
  rw [hder.deriv]
  field_simp
  ring

/-- For the displacement u = b/r², the radial strain du/dr is −2 times the hoop strain u/r. -/
theorem radial_strain_eq_neg_two_mul_hoop_strain (r b : ℝ) (hr : 0 < r) (hb : 0 < b) :
    deriv (fun r ↦ b / r ^ 2) r = (-2) * (b / r ^ 2) / r := by
  have hder : HasDerivAt (fun r ↦ b / r ^ 2) _ r :=
    (hasDerivAt_const _ b).fun_div ((hasDerivAt_id' _).fun_pow 2) (by positivity)
  rw [hder.deriv]
  field_simp
  ring

/-- The rate coefficient K equals K_R/(1 + x). -/
theorem rate_coefficient_in_terms_of_reaction_coefficient (a Ds k : ℝ) (ha : 0 < a) (hDs : 0 < Ds) (hk : 0 < k) :
    4 * π * Ds * a / (1 + Ds / (k * a)) = 4 * π * a ^ 2 * k / (1 + k * a / Ds) := by
  field_simp
  ring

/-- The rate coefficient K equals 4π·Ds·a² divided by the sum of the sink radius a and the crossover radius Ds/k. -/
theorem rate_coefficient_in_terms_of_crossover_radius (a Ds k : ℝ) (ha : 0 < a) (hDs : 0 < Ds) (hk : 0 < k) :
    4 * π * Ds * a / (1 + Ds / (k * a)) = 4 * π * Ds * a ^ 2 / (a + Ds / k) := by
  field_simp

/-- At the interface r = a, the relative excess f equals 1/(1 + x). -/
theorem relative_excess_at_interface (a Ds k : ℝ) (ha : 0 < a) (hDs : 0 < Ds) (hk : 0 < k) :
    1 - k * a / Ds / (1 + k * a / Ds) * a / a = 1 / (1 + k * a / Ds) := by
  field_simp
  ring

/-- For the profile f, the inward diffusive flux Ds·df/dr at r = a equals k/(1 + x), the net interface uptake per unit area, time and far excess. -/
theorem diffusive_flux_at_interface_eq_uptake (a Ds k : ℝ) (ha : 0 < a) (hDs : 0 < Ds) (hk : 0 < k) :
    Ds * deriv (fun r ↦ 1 - k * a / Ds / (1 + k * a / Ds) * a / r) a = k / (1 + k * a / Ds) := by
  have hder : HasDerivAt (fun r ↦ 1 - k * a / Ds / (1 + k * a / Ds) * a / r) _ a :=
    ((hasDerivAt_const _ (k * a / Ds / (1 + k * a / Ds) * a)).fun_div (hasDerivAt_id' _) (by positivity)).const_sub 1
  rw [hder.deriv]
  field_simp
  ring

/-- For the profile f, the inward diffusive current 4π·r²·Ds·df/dr through a concentric sphere equals K, whatever its radius r. -/
theorem inward_current_eq_rate_coefficient_at_every_radius (r a Ds k : ℝ) (hr : 0 < r) (ha : 0 < a) (hDs : 0 < Ds) (hk : 0 < k) :
    4 * π * r ^ 2 * Ds * deriv (fun r ↦ 1 - k * a / Ds / (1 + k * a / Ds) * a / r) r = 4 * π * Ds * a / (1 + Ds / (k * a)) := by
  have hder : HasDerivAt (fun r ↦ 1 - k * a / Ds / (1 + k * a / Ds) * a / r) _ r :=
    ((hasDerivAt_const _ (k * a / Ds / (1 + k * a / Ds) * a)).fun_div (hasDerivAt_id' _) (by positivity)).const_sub 1
  rw [hder.deriv]
  field_simp
  ring

/-- When the sink radius equals the crossover radius Ds/k, the rate coefficient is 2π·Ds²/k. -/
theorem rate_coefficient_at_crossover_radius (Ds k : ℝ) (hDs : 0 < Ds) (hk : 0 < k) :
    4 * π * Ds * (Ds / k) / (1 + Ds / (k * (Ds / k))) = 2 * π * Ds ^ 2 / k := by
  field_simp
  ring

/-- At fixed Ds and k, the slope of ln K against ln a, written as a·∂(ln K)/∂a, is (2 + x)/(1 + x). -/
theorem log_slope_of_rate_coefficient_in_sink_radius (a Ds k : ℝ) (ha : 0 < a) (hDs : 0 < Ds) (hk : 0 < k) :
    a * deriv (fun a ↦ log (4 * π * Ds * a / (1 + Ds / (k * a)))) a = (2 + k * a / Ds) / (1 + k * a / Ds) := by
  have hder : HasDerivAt (fun a ↦ log (4 * π * Ds * a / (1 + Ds / (k * a)))) _ a :=
    (((hasDerivAt_id' _).const_mul (4 * π * Ds)).fun_div (((hasDerivAt_const _ Ds).fun_div ((hasDerivAt_id' _).const_mul k) (by positivity)).const_add 1) (by positivity)).log (by positivity)
  rw [hder.deriv]
  field_simp
  ring

/-- When the sink radius is Ds/(9k), one ninth of the crossover radius, K/K_R equals 9/10. -/
theorem nine_tenths_of_reaction_coefficient_at_ninth_of_crossover (Ds k : ℝ) (hDs : 0 < Ds) (hk : 0 < k) :
    4 * π * Ds * (Ds / (9 * k)) / (1 + Ds / (k * (Ds / (9 * k)))) / (4 * π * (Ds / (9 * k)) ^ 2 * k) = 9 / 10 := by
  field_simp
  ring

/-- When the sink radius is 9·Ds/k, nine times the crossover radius, K/K_D equals 9/10. -/
theorem nine_tenths_of_diffusion_coefficient_at_nine_times_crossover (Ds k : ℝ) (hDs : 0 < Ds) (hk : 0 < k) :
    4 * π * Ds * (9 * Ds / k) / (1 + Ds / (k * (9 * Ds / k))) / (4 * π * Ds * (9 * Ds / k)) = 9 / 10 := by
  field_simp
  ring

/-- At fixed Ds and a, the slope of ln K against ln k, written as k·∂(ln K)/∂k, is 1/(1 + x). -/
theorem log_sensitivity_of_rate_coefficient_to_reaction_velocity (a Ds k : ℝ) (ha : 0 < a) (hDs : 0 < Ds) (hk : 0 < k) :
    k * deriv (fun k ↦ log (4 * π * Ds * a / (1 + Ds / (k * a)))) k = 1 / (1 + k * a / Ds) := by
  have hder : HasDerivAt (fun k ↦ log (4 * π * Ds * a / (1 + Ds / (k * a)))) _ k :=
    ((hasDerivAt_const _ (4 * π * Ds * a)).fun_div (((hasDerivAt_const _ Ds).fun_div ((hasDerivAt_id' _).mul_const a) (by positivity)).const_add 1) (by positivity)).log (by positivity)
  rw [hder.deriv]
  field_simp
  ring

end CaptureByASphericalSinkDiffusion
